import Mathlib

/-!
# Coherency strain and the barrier between two hydride phases

A spherical hydride grain exchanges hydrogen with a gas. A hydrogen-rich β core (radius r1) sits coherently in a hydrogen-poor α shell (outer radius r2), with equal isotropic elastic constants, a free outer surface and no interface energy. g is the shear modulus, n Poisson's ratio, Bs the bulk modulus, et the core's linear misfit strain, Ps the pressure between core and shell, and sa·r+sb/r² the shell's radial displacement. The β volume fraction is zf or z; zs is its value where the grand potential is stationary.

Per site, the stress-free energies at occupancy c are Ks(c−a)²/2 for α and Ks(c−b)²/2 for β, and the elastic energy is As·z(1−z)(X2−X1)². X1 and X2 are the equilibrated occupancies of α and β, us=X2−X1, m is the chemical potential per hydrogen atom relative to stress-free coexistence, and omz the grand potential per site.
-/

open Real

namespace CoherencyStrainAndTheBarrierBetween

/-- With the given contact pressure and shell displacement coefficients, the two contributions to the radial stress in the shell cancel at the outer radius r2. -/
theorem radial_stress_vanishes_at_outer_surface (g n et r1 r2 Bs zf Ps sa sb : ℝ) (hg : 0 < g) (hn : 0 < n) (het : 0 < et) (hr1 : 0 < r1)
    (hr2 : 0 < r2) (hne : 3 * (1 - 2 * n) ≠ 0) (hne1 : 3 * (1 - n) ≠ 0)
    (hne2 : 3 * Bs * (1 - zf) ≠ 0) (hne3 : 4 * g * (1 - zf) ≠ 0)
    (eBs : Bs = 2 * g * (1 + n) / (3 * (1 - 2 * n))) (ezf : zf = r1 ^ 3 / r2 ^ 3)
    (ePs : Ps = 4 * g * et * (1 + n) * (1 - zf) / (3 * (1 - n)))
    (esa : sa = Ps * zf / (3 * Bs * (1 - zf))) (esb : sb = Ps * r1 ^ 3 / (4 * g * (1 - zf))) :
    3 * Bs * sa = 4 * g * sb / r2 ^ 3 := by
  subst esb esa ePs ezf eBs
  grind

/-- With the equilibrated occupancies of α and β inserted, the grand potential per site becomes a constant, a term linear in the β fraction z, and an elastic hump proportional to z(1 − z). -/
theorem grand_potential_at_equilibrated_occupancies (z m As Ks a b us X1 X2 omz : ℝ) (hz : 0 < z) (hm : 0 < m) (hAs : 0 < As) (hKs : 0 < Ks)
    (ha : 0 < a) (hb : 0 < b) (eus : us = (b - a) / (1 + 2 * As / Ks))
    (eX1 : X1 = a + (m + 2 * As * z * us) / Ks)
    (eX2 : X2 = b + (m - 2 * As * (1 - z) * us) / Ks)
    (eomz : omz = (-m ^ 2) / (2 * Ks) - m * a - m * (b - a) * z + As * (b - a) * us * z * (1 - z)) :
    (1 - z) * Ks * (X1 - a) ^ 2 / 2 + z * Ks * (X2 - b) ^ 2 / 2 + As * z * (1 - z) * (X2 - X1) ^ 2 - m * ((1 - z) * X1 + z * X2) = omz := by
  subst eomz eX2 eX1 eus
  field_simp
  ring

/-- The derivative of the equilibrated grand potential per site with respect to the β fraction z, at fixed chemical potential m, is (b − a)(As·us·(1 − 2z) − m). -/
theorem grand_potential_slope_in_beta_fraction (z m As Ks a b us : ℝ) (hz : 0 < z) (hm : 0 < m) (hAs : 0 < As) (hKs : 0 < Ks)
    (ha : 0 < a) (hb : 0 < b) (eus : us = (b - a) / (1 + 2 * As / Ks)) :
    deriv (fun z ↦ (-m ^ 2) / (2 * Ks) - m * a - m * (b - a) * z + As * (b - a) * ((b - a) / (1 + 2 * As / Ks)) * z * (1 - z)) z = (b - a) * (As * us * (1 - 2 * z) - m) := by
  subst eus
  have hder : HasDerivAt (fun z ↦ (-m ^ 2) / (2 * Ks) - m * a - m * (b - a) * z + As * (b - a) * ((b - a) / (1 + 2 * As / Ks)) * z * (1 - z)) _ z :=
    (((hasDerivAt_id' _).const_mul (m * (b - a))).const_sub ((-m ^ 2) / (2 * Ks) - m * a)).fun_add (((hasDerivAt_id' _).const_mul (As * (b - a) * ((b - a) / (1 + 2 * As / Ks)))).fun_mul ((hasDerivAt_id' _).const_sub 1))
  rw [hder.deriv]
  ring

/-- The grand potential per site at the β fraction zs, minus its value for the uniform α grain, equals As·(b − a)·us·zs². -/
theorem barrier_height_from_uniform_alpha (m As Ks a b us zs : ℝ) (hm : 0 < m) (hAs : 0 < As) (hKs : 0 < Ks) (ha : 0 < a)
    (hb : 0 < b) (hne : As * us ≠ 0) (eus : us = (b - a) / (1 + 2 * As / Ks))
    (ezs : zs = (1 - m / (As * us)) / 2) :
    (-m ^ 2) / (2 * Ks) - m * a - m * (b - a) * zs + As * (b - a) * ((b - a) / (1 + 2 * As / Ks)) * zs * (1 - zs) - ((-m ^ 2) / (2 * Ks) - m * a - m * (b - a) * 0 + As * (b - a) * ((b - a) / (1 + 2 * As / Ks)) * 0 * (1 - 0)) = As * (b - a) * us * zs ^ 2 := by
  subst ezs eus
  grind

end CoherencyStrainAndTheBarrierBetween
